import Mathlib

/-!
# Random nucleation ahead of an epitaxial regrowth front

An amorphous film of thickness ds lies on a crystalline seed and has a free upper surface. A planar epitaxial front advances from the seed at constant speed vs. Grains nucleate randomly at constant rate Js per unit amorphous volume and time, and grow isotropically at the same speed. A point's rivals are candidate nuclei (scattered at rate Js, even in crystallised material) whose unobstructed growth would reach it before the front. At height z ≤ ds/2 their mean number is πJs·z⁴/(3vs). Throughout the film it is Λ·g(xs), where Λ = πJs·ds⁴/(3vs), xs = z/ds is the reduced height, and the profile g averages to 11/80. The time ts = z/vs is when the front is due. For a single grain, a1 is the front's height at its birth, bs its birthplace's distance ahead of the front, and zs a height above the seed. All variables are positive.
-/

open Real

namespace RandomNucleationAheadOfAnEpitaxial

/-- At the height z = vs·ts, the mean rival number πJs·z⁴/(3vs) equals πJs·vs³·ts⁴/3, the Kolmogorov–Johnson–Mehl–Avrami exponent. -/
theorem mean_rival_number_in_terms_of_arrival_time (vs Js ts : ℝ) (hvs : 0 < vs) (hJs : 0 < Js) (hts : 0 < ts) :
    π * Js * (vs * ts) ^ 4 / (3 * vs) = π * Js * vs ^ 3 * ts ^ 4 / 3 := by
  field_simp

/-- The rival profile in the upper half of the film, xs⁴ minus the free-surface correction (2xs − 1)³/2, expands to xs⁴ − 4xs³ + 6xs² − 3xs + 1/2. -/
theorem upper_half_rival_profile_expanded (xs : ℝ) (hxs : 0 < xs) :
    xs ^ 4 - (2 * xs - 1) ^ 3 / 2 = xs ^ 4 - 4 * xs ^ 3 + 6 * xs ^ 2 - 3 * xs + 1 / 2 := by
  ring

/-- The rival profile in the upper half of the film, xs⁴ − (2xs − 1)³/2, equals (1 − xs)⁴ + xs − 1/2. -/
theorem upper_half_rival_profile_compact_form (xs : ℝ) (hxs : 0 < xs) :
    xs ^ 4 - (2 * xs - 1) ^ 3 / 2 = (1 - xs) ^ 4 + xs - 1 / 2 := by
  ring

/-- The film average of the mean rival number, (11/80)·Λ with Λ = πJs·ds⁴/(3vs), equals 11πJs·ds⁴/(240vs). -/
theorem film_averaged_rival_number_explicit_form (vs Js ds : ℝ) (hvs : 0 < vs) (hJs : 0 < Js) (hds : 0 < ds) :
    11 / 80 * π * Js * ds ^ 4 / (3 * vs) = 11 * π * Js * ds ^ 4 / (240 * vs) := by
  ring

/-- The expression (zs − a1)² − (zs − a1 − bs)², which is the squared sideways radius of an isolated grain at the heights it occupies, equals 2bs·(zs − a1 − bs/2), which is linear in the height zs. -/
theorem grain_squared_radius_linear_in_height (zs bs a1 : ℝ) (hzs : 0 < zs) (hbs : 0 < bs) (ha1 : 0 < a1) :
    (zs - a1) ^ 2 - (zs - a1 - bs) ^ 2 = 2 * bs * (zs - a1 - bs / 2) := by
  ring

end RandomNucleationAheadOfAnEpitaxial
